import Mathlib

/-!
# Centre of dilatation in an isotropic elastic solid

A point defect in an isotropic, linear elastic solid is modelled as a centre of dilatation with relaxation volume W > 0, the volume change it causes in a finite, traction-free body. The solid has shear modulus G > 0, Poisson ratio v > 0, bulk modulus Kb and first Lamé constant lam. The defect couples to strain with strength Kb·W. In an infinite medium, its radial displacement at distance r is As/r², with As = W(1 + v)/(12π(1 − v)). In a sphere of radius b with the defect at its centre, the radial displacement is As/r² + Bs·r, where the coefficient Bs = 4G·As/(3Kb·b³) is the one for a traction-free surface. The denominators that occur are assumed to be nonzero.
-/

open Real

namespace CentreOfDilatationInAnIsotropic

/-- The coupling strength Kb·W divided by 4π(lam + 2G) equals the coefficient As of the displacement in an infinite medium, W(1 + v)/(12π(1 − v)). -/
theorem displacement_coefficient_from_coupling_strength (v G W As Kb lam : ℝ) (hv : 0 < v) (hG : 0 < G) (hW : 0 < W) (hne : 12 * π * (1 - v) ≠ 0)
    (hne1 : 3 * (1 - 2 * v) ≠ 0) (hne2 : 1 - 2 * v ≠ 0) (hne3 : 4 * π * (lam + 2 * G) ≠ 0)
    (eAs : As = W * (1 + v) / (12 * π * (1 - v)))
    (eKb : Kb = 2 * G * (1 + v) / (3 * (1 - 2 * v))) (elam : lam = 2 * G * v / (1 - 2 * v)) :
    Kb * W / (4 * π * (lam + 2 * G)) = As := by
  subst elam eKb eAs
  field_simp
  ring

/-- For the sphere with the defect at its centre, the surface area 4πb² times the radial displacement at the surface equals the relaxation volume W. -/
theorem sphere_area_mul_surface_displacement_eq_relaxation_volume (v G W b As Kb Bs : ℝ) (hv : 0 < v) (hG : 0 < G) (hW : 0 < W) (hb : 0 < b)
    (hne : 12 * π * (1 - v) ≠ 0) (hne1 : 3 * (1 - 2 * v) ≠ 0) (hne2 : 3 * Kb * b ^ 3 ≠ 0)
    (eAs : As = W * (1 + v) / (12 * π * (1 - v)))
    (eKb : Kb = 2 * G * (1 + v) / (3 * (1 - 2 * v)))
    (eBs : Bs = 4 * G * As / (3 * Kb * b ^ 3)) :
    4 * π * b ^ 2 * (As / b ^ 2 + Bs * b) = W := by
  subst eBs eKb eAs
  grind

end CentreOfDilatationInAnIsotropic
